import Mathlib

/-!
# Gate capacitance of a GaAs electron layer: two derivatives in the Fang–Howard model

Electrons of sheet density n fill one subband at a GaAs interface, at zero temperature, with an impenetrable barrier and no depletion charge. The Fang–Howard trial function is ψ(z) ∝ z·exp(−bz/2), with mean distance 3/b from the interface. With G = m·e²/(εħ²), for mass m and permittivity ε, the subband level times ε/e² is b²/(8G) + 33n/(16b).

The lengths p and q are ε/C at densities n₁ and n₀, where C is the differential gate capacitance per area. They exceed the equivalent barrier thickness by an offset: a finite-thickness term plus a band-filling term. At n₀ these are w = (p − q)/(s + 1) and k·w³, with s = (n₀/n₁)^(1/3) − 2 and k = (33π/8)·n₀·(32/55)³, for one valley and an isotropic mass. The assumption s > 0 means n₀ > 8n₁.
-/

open Real

namespace GateCapacitanceOfAGaasElectron

/-- With b held fixed, the derivative of the scaled subband level with respect to the sheet density n is 11/16 of the mean distance 3/b of the electrons from the interface. -/
theorem deriv_scaled_subband_level_at_fixed_b (b n G : ℝ) (hb : 0 < b) (hn : 0 < n) (hG : 0 < G) :
    deriv (fun n ↦ b ^ 2 / (8 * G) + 33 * n / (16 * b)) n = 11 / 16 * 3 / b := by
  have hder : HasDerivAt (fun n ↦ b ^ 2 / (8 * G) + 33 * n / (16 * b)) _ n :=
    (((hasDerivAt_id' _).const_mul 33).div_const (16 * b)).const_add (b ^ 2 / (8 * G))
  rw [hder.deriv]
  ring

/-- With q, s and k held fixed, the derivative of the inferred offset w + k·w³ with respect to p is (1 + 3k·w²)/(s + 1), where w = (p − q)/(s + 1). -/
theorem deriv_inferred_offset_wrt_reading_p (q p s k : ℝ) (hq : 0 < q) (hp : 0 < p) (hs : 0 < s) (hk : 0 < k) :
    deriv (fun p ↦ (p - q) / (s + 1) + k * ((p - q) / (s + 1)) ^ 3) p = (1 + 3 * k * ((p - q) / (s + 1)) ^ 2) / (s + 1) := by
  have hder : HasDerivAt (fun p ↦ (p - q) / (s + 1) + k * ((p - q) / (s + 1)) ^ 3) _ p :=
    (((hasDerivAt_id' _).sub_const q).div_const (s + 1)).fun_add (((((hasDerivAt_id' _).sub_const q).div_const (s + 1)).fun_pow 3).const_mul k)
  rw [hder.deriv]
  ring

end GateCapacitanceOfAGaasElectron
